import Mathlib

/-!
# Scaling of the electromigration lifetime of a model copper line

A copper line of width ws and height hs carries a uniform current density j. Atoms move only in a top interface layer of thickness ds, with diffusivity Ds, under the force Fs = eZ*ρj (elementary charge e, effective charge number magnitude Z*, resistivity ρ). Th is the thermal energy kT. No stress gradient develops. A void spanning the cross-section grows from zero length at the cathode with velocity (ds/hs)·Ds·Fs/Th. The line fails when the void length reaches kaps·ws, where kaps is a pure number. The theorems take the resulting lifetime tauS = kaps·ws·hs·Th/(ds·Ds·Fs) as given.

sc is a scale factor. Cur is eZ*ρ times the total current, and tauCur is the lifetime with the force written as Cur/(ws·hs). tauTh is the lifetime with the Arrhenius diffusivity exp(−Es/Th), where Es is the activation energy and the prefactor is set to 1. All quantities are positive.
-/

open Real

namespace ScalingOfTheElectromigrationLifetimeOf

/-- Multiplying the width alone by sc, with the force and all other parameters fixed, multiplies the lifetime by sc. -/
theorem lifetime_scales_linearly_with_width (sc ws hs ds Ds Fs Th kaps tauS : ℝ) (hsc : 0 < sc) (hws : 0 < ws) (hhs : 0 < hs)
    (hds : 0 < ds) (hDs : 0 < Ds) (hFs : 0 < Fs) (hTh : 0 < Th) (hkaps : 0 < kaps)
    (etauS : tauS = kaps * ws * hs * Th / (ds * Ds * Fs)) :
    kaps * (sc * ws) * hs * Th / (ds * Ds * Fs) = sc * tauS := by
  subst etauS
  ring

/-- Multiplying both width and height by sc at fixed force (fixed current density and Z*ρ), with the other parameters unchanged, multiplies the lifetime by sc². -/
theorem lifetime_scales_as_size_squared_at_fixed_current_density (sc ws hs ds Ds Fs Th kaps tauS : ℝ) (hsc : 0 < sc) (hws : 0 < ws) (hhs : 0 < hs)
    (hds : 0 < ds) (hDs : 0 < Ds) (hFs : 0 < Fs) (hTh : 0 < Th) (hkaps : 0 < kaps)
    (etauS : tauS = kaps * ws * hs * Th / (ds * Ds * Fs)) :
    kaps * (sc * ws) * (sc * hs) * Th / (ds * Ds * Fs) = sc ^ 2 * tauS := by
  subst etauS
  ring

/-- Multiplying both width and height by sc at fixed total current and Z*ρ, so that the force varies inversely with the cross-section, multiplies the lifetime by sc⁴. The other parameters are unchanged. -/
theorem lifetime_scales_as_size_to_the_fourth_at_fixed_current (sc ws hs ds Ds Th kaps Cur tauCur : ℝ) (hsc : 0 < sc) (hws : 0 < ws) (hhs : 0 < hs)
    (hds : 0 < ds) (hDs : 0 < Ds) (hTh : 0 < Th) (hkaps : 0 < kaps) (hCur : 0 < Cur)
    (etauCur : tauCur = kaps * ws * hs * Th / (ds * Ds * (Cur / (ws * hs)))) :
    kaps * (sc * ws) * (sc * hs) * Th / (ds * Ds * (Cur / (sc * ws * (sc * hs)))) = sc ^ 4 * tauCur := by
  subst etauCur
  field_simp

/-- With an Arrhenius diffusivity and with the force and the other parameters fixed, the logarithmic derivative of the lifetime with respect to the thermal energy, ∂ ln tauTh/∂ ln Th, equals 1 − Es/Th. -/
theorem log_derivative_of_lifetime_in_temperature (ws hs ds Fs Th kaps Es tauTh : ℝ) (hws : 0 < ws) (hhs : 0 < hs) (hds : 0 < ds)
    (hFs : 0 < Fs) (hTh : 0 < Th) (hkaps : 0 < kaps) (hEs : 0 < Es)
    (etauTh : tauTh = kaps * ws * hs * Th / (ds * exp ((-Es) / Th) * Fs)) :
    Th * deriv (fun Th ↦ kaps * ws * hs * Th / (ds * exp ((-Es) / Th) * Fs)) Th / tauTh = 1 - Es / Th := by
  subst etauTh
  have hder : HasDerivAt (fun Th ↦ kaps * ws * hs * Th / (ds * exp ((-Es) / Th) * Fs)) _ Th :=
    ((hasDerivAt_id' _).const_mul (kaps * ws * hs)).fun_div ((((hasDerivAt_const _ (-Es)).fun_div (hasDerivAt_id' _) (by positivity)).exp.const_mul ds).mul_const Fs) (by positivity)
  rw [hder.deriv]
  field_simp
  ring

/-- With the other parameters fixed, the logarithmic derivative ∂ ln tauS/∂ ln kaps equals 1, where kaps is the ratio of the void length at failure to the line width. -/
theorem log_derivative_of_lifetime_in_critical_void_ratio_is_one (ws hs ds Ds Fs Th kaps tauS : ℝ) (hws : 0 < ws) (hhs : 0 < hs) (hds : 0 < ds)
    (hDs : 0 < Ds) (hFs : 0 < Fs) (hTh : 0 < Th) (hkaps : 0 < kaps)
    (etauS : tauS = kaps * ws * hs * Th / (ds * Ds * Fs)) :
    kaps * deriv (fun kaps ↦ kaps * ws * hs * Th / (ds * Ds * Fs)) kaps / tauS = 1 := by
  subst etauS
  have hder : HasDerivAt (fun kaps ↦ kaps * ws * hs * Th / (ds * Ds * Fs)) _ kaps :=
    ((((hasDerivAt_id' _).mul_const ws).mul_const hs).mul_const Th).div_const (ds * Ds * Fs)
  rw [hder.deriv]
  field_simp

end ScalingOfTheElectromigrationLifetimeOf
